import Mathlib

/-!
# Sensitivity of zeta potential and wall conductance to streaming-potential readings

An electrolyte fills a slit between two equal oxide walls with negative zeta potential ζ. Flow is steady and laminar without slip, and the double layers are thin compared with the gap. The streaming potential per pressure drop, at zero current, has magnitude s1 at the narrow gap g1 and s2 at the wide gap g2. The bulk conductivity kk, the wall conductance and ζ are the same at all gaps.

From the two readings follow Kfit, the surface conductance of each wall, and zfit = −εζ/η, with permittivity ε and viscosity η. The abbreviations are ms = g1/g2, rs = s2/s1, As = rs(1 − ms)/((rs − 1)(1 − ms·rs)) and Bs = ms·rs/(1 − ms·rs).

For a third gap h, s3 is the predicted magnitude, with 1/s3 = tt/s1 + (1 − tt)/s2 and tt = (1/h − 1/g2)/(1/g1 − 1/g2).
-/

open Real

namespace SensitivityOfZetaPotentialAndWall

/-- The relative sensitivity of the wall conductance Kfit to the wide-gap reading s2, (s2/Kfit)·∂Kfit/∂s2, equals As. -/
theorem wall_conductance_relative_sensitivity_to_wide_gap_reading (s1 s2 g1 g2 kk ms rs As Kfit : ℝ) (hs1 : 0 < s1) (hs2 : 0 < s2) (hg1 : 0 < g1)
    (hg2 : 0 < g2) (hkk : 0 < kk) (hne : (rs - 1) * (1 - ms * rs) ≠ 0)
    (hne1 : 1 - ms * rs ≠ 0) (hne2 : Kfit ≠ 0) (hne3 : 1 - g1 / g2 * (s2 / s1) ≠ 0)
    (ems : ms = g1 / g2) (ers : rs = s2 / s1)
    (eAs : As = rs * (1 - ms) / ((rs - 1) * (1 - ms * rs)))
    (eKfit : Kfit = kk * g1 / 2 * (rs - 1) / (1 - ms * rs)) :
    s2 * deriv (fun s2 ↦ kk * g1 / 2 * (s2 / s1 - 1) / (1 - g1 / g2 * (s2 / s1))) s2 / Kfit = As := by
  subst eKfit eAs ers ems
  have hder : HasDerivAt (fun s2 ↦ kk * g1 / 2 * (s2 / s1 - 1) / (1 - g1 / g2 * (s2 / s1))) _ s2 :=
    ((((hasDerivAt_id' _).div_const s1).sub_const 1).const_mul (kk * g1 / 2)).fun_div ((((hasDerivAt_id' _).div_const s1).const_mul (g1 / g2)).const_sub 1) hne3
  rw [hder.deriv]
  field_simp
  ring

/-- The relative sensitivity of the wall conductance Kfit to the narrow-gap reading s1, (s1/Kfit)·∂Kfit/∂s1, equals −As. -/
theorem wall_conductance_relative_sensitivity_to_narrow_gap_reading (s1 s2 g1 g2 kk ms rs As Kfit : ℝ) (hs1 : 0 < s1) (hs2 : 0 < s2) (hg1 : 0 < g1)
    (hg2 : 0 < g2) (hkk : 0 < kk) (hne : (rs - 1) * (1 - ms * rs) ≠ 0)
    (hne1 : 1 - ms * rs ≠ 0) (hne2 : Kfit ≠ 0) (hne3 : 1 - g1 / g2 * (s2 / s1) ≠ 0)
    (ems : ms = g1 / g2) (ers : rs = s2 / s1)
    (eAs : As = rs * (1 - ms) / ((rs - 1) * (1 - ms * rs)))
    (eKfit : Kfit = kk * g1 / 2 * (rs - 1) / (1 - ms * rs)) :
    s1 * deriv (fun s1 ↦ kk * g1 / 2 * (s2 / s1 - 1) / (1 - g1 / g2 * (s2 / s1))) s1 / Kfit = -As := by
  subst eKfit eAs ers ems
  have hder : HasDerivAt (fun s1 ↦ kk * g1 / 2 * (s2 / s1 - 1) / (1 - g1 / g2 * (s2 / s1))) _ s1 :=
    ((((hasDerivAt_const _ s2).fun_div (hasDerivAt_id' _) (by positivity)).sub_const 1).const_mul (kk * g1 / 2)).fun_div ((((hasDerivAt_const _ s2).fun_div (hasDerivAt_id' _) (by positivity)).const_mul (g1 / g2)).const_sub 1) hne3
  rw [hder.deriv]
  field_simp
  ring

/-- The relative sensitivity of the scaled zeta potential zfit to the wide-gap reading s2, (s2/zfit)·∂zfit/∂s2, equals 1 + Bs. -/
theorem zeta_potential_relative_sensitivity_to_wide_gap_reading (s1 s2 g1 g2 kk ms rs Bs zfit : ℝ) (hs1 : 0 < s1) (hs2 : 0 < s2) (hg1 : 0 < g1)
    (hg2 : 0 < g2) (hkk : 0 < kk) (hne : 1 - ms * rs ≠ 0) (hne1 : zfit ≠ 0)
    (hne2 : 1 - g1 / g2 * (s2 / s1) ≠ 0) (ems : ms = g1 / g2) (ers : rs = s2 / s1)
    (eBs : Bs = ms * rs / (1 - ms * rs)) (ezfit : zfit = kk * s2 * (1 - ms) / (1 - ms * rs)) :
    s2 * deriv (fun s2 ↦ kk * s2 * (1 - g1 / g2) / (1 - g1 / g2 * (s2 / s1))) s2 / zfit = 1 + Bs := by
  subst ezfit eBs ers ems
  have hder : HasDerivAt (fun s2 ↦ kk * s2 * (1 - g1 / g2) / (1 - g1 / g2 * (s2 / s1))) _ s2 :=
    (((hasDerivAt_id' _).const_mul kk).mul_const (1 - g1 / g2)).fun_div ((((hasDerivAt_id' _).div_const s1).const_mul (g1 / g2)).const_sub 1) hne2
  rw [hder.deriv]
  grind

/-- The relative sensitivity of the third-gap prediction s3 to the narrow-gap reading s1, (s1/s3)·∂s3/∂s1 at fixed s2 and tt, equals tt·s3/s1. -/
theorem third_gap_prediction_relative_sensitivity_to_narrow_gap_reading (s1 s2 tt s3 : ℝ) (hs1 : 0 < s1) (hs2 : 0 < s2) (htt : 0 < tt)
    (hne : tt / s1 + (1 - tt) / s2 ≠ 0) (hne1 : s3 ≠ 0)
    (es3 : s3 = 1 / (tt / s1 + (1 - tt) / s2)) :
    s1 * deriv (fun s1 ↦ 1 / (tt / s1 + (1 - tt) / s2)) s1 / s3 = tt * s3 / s1 := by
  subst es3
  have hder : HasDerivAt (fun s1 ↦ 1 / (tt / s1 + (1 - tt) / s2)) _ s1 :=
    (hasDerivAt_const _ 1).fun_div (((hasDerivAt_const _ tt).fun_div (hasDerivAt_id' _) (by positivity)).add_const ((1 - tt) / s2)) hne
  rw [hder.deriv]
  field_simp
  ring

end SensitivityOfZetaPotentialAndWall
